import Mathlib

/-!
# Fermi liquid in a static field: densities of states, a trial deformation of the Fermi surface, and a square-lattice identity

In a spin-degenerate Fermi liquid at zero temperature, a field shifts quasiparticle energies by −hs·φ, with form factor φ. For an isotropic parabolic band, ms is the effective mass, en the Fermi energy above the band bottom, hb is ħ, and k_F = √(2·ms·en)/hb.

Displacing the Fermi surface by the energy u changes the grand potential density by N(0)[⟨u(1+F)u⟩/2 − hs⟨φu⟩]. Here N(0) is the Fermi-level density of states, F the dimensionless Landau interaction operator, and ⟨·⟩ the Fermi-surface average weighted by inverse speed. The trial deformation is u = bb·φ, with m2s = ⟨φ²⟩ and kas = ⟨φFφ⟩.

On a square lattice, x and y are the wave-vector components times the lattice spacing. The Fermi surface is cos(x) + cos(y) = cs, and w = cos(x) − cos(y) is the d-wave form factor.
-/

open Real

namespace FermiLiquidInAStaticField

/-- For positive m2s, kas and hs, the grand potential density of the trial deformation divided by N(0), bb²(m2s + kas)/2 − hs·bb·m2s, has zero derivative with respect to bb at bb = hs·m2s/(m2s + kas). -/
theorem trial_deformation_energy_stationary (m2s kas hs : ℝ) (hm2s : 0 < m2s) (hkas : 0 < kas) (hhs : 0 < hs) :
    deriv (fun bb ↦ bb ^ 2 * (m2s + kas) / 2 - hs * bb * m2s) (hs * m2s / (m2s + kas)) = 0 := by
  have hder : HasDerivAt (fun bb ↦ bb ^ 2 * (m2s + kas) / 2 - hs * bb * m2s) _ (hs * m2s / (m2s + kas)) :=
    ((((hasDerivAt_id' _).fun_pow 2).mul_const (m2s + kas)).div_const 2).fun_sub (((hasDerivAt_id' _).const_mul hs).mul_const m2s)
  rw [hder.deriv]
  grind

/-- For positive m2s, kas and hs, the trial deformation with amplitude bb = hs·m2s/(m2s + kas) changes the grand potential density, divided by N(0), by −hs²·m2s²/(2(m2s + kas)). -/
theorem trial_deformation_energy_at_stationary_amplitude (m2s kas hs : ℝ) (hm2s : 0 < m2s) (hkas : 0 < kas) (hhs : 0 < hs) :
    (hs * m2s / (m2s + kas)) ^ 2 * (m2s + kas) / 2 - hs * (hs * m2s / (m2s + kas)) * m2s = (-hs ^ 2) * m2s ^ 2 / (2 * (m2s + kas)) := by
  field_simp
  ring

/-- For a parabolic band in three dimensions, the derivative of the particle density k_F³/(3π²) with respect to the Fermi energy is ms·k_F/(π²ħ²). -/
theorem density_of_states_fermi_sphere (ms en hb : ℝ) (hms : 0 < ms) (hen : 0 < en) (hhb : 0 < hb) :
    deriv (fun en ↦ (√(2 * ms * en)) ^ 3 / (3 * π ^ 2 * hb ^ 3)) en = ms * (√(2 * ms * en) / hb) / (π ^ 2 * hb ^ 2) := by
  have hder : HasDerivAt (fun en ↦ (√(2 * ms * en)) ^ 3 / (3 * π ^ 2 * hb ^ 3)) _ en :=
    ((((hasDerivAt_id' _).const_mul (2 * ms)).sqrt (by positivity)).fun_pow 3).div_const (3 * π ^ 2 * hb ^ 3)
  rw [hder.deriv]
  field_simp
  ring

/-- For a parabolic band in two dimensions, the derivative of the particle density k_F²/(2π) with respect to the Fermi energy is ms/(πħ²). -/
theorem density_of_states_fermi_circle (ms en hb : ℝ) (hms : 0 < ms) (hen : 0 < en) (hhb : 0 < hb) :
    deriv (fun en ↦ 2 * ms * en / hb ^ 2 / (2 * π)) en = ms / (π * hb ^ 2) := by
  have hder : HasDerivAt (fun en ↦ 2 * ms * en / hb ^ 2 / (2 * π)) _ en :=
    (((hasDerivAt_id' _).const_mul (2 * ms)).div_const (hb ^ 2)).div_const (2 * π)
  rw [hder.deriv]
  ring

/-- With cos(x) = (cs + w)/2 and cos(y) = (cs − w)/2 on the square-lattice Fermi surface, the product 16(1 − cos²x)(1 − cos²y) equals ((2 − cs)² − w²)((2 + cs)² − w²). -/
theorem square_lattice_sine_product_factorization (w cs : ℝ) (hcs : 0 < cs) :
    16 * (1 - ((cs + w) / 2) ^ 2) * (1 - ((cs - w) / 2) ^ 2) = ((2 - cs) ^ 2 - w ^ 2) * ((2 + cs) ^ 2 - w ^ 2) := by
  ring

end FermiLiquidInAStaticField
